import Mathlib

/-!
# Slope identities for a sinusoidal surface after isotropic and directional etching

An unmasked, homogeneous solid with initial surface z = A·cos(kx), of amplitude A and wavenumber k, is etched in steps. An isotropic step removes all solid within a fixed distance of the vapour; a directional step lowers the unshadowed surface vertically by a fixed depth. Nothing else moves the surface. Rs and Ds are the summed isotropic and directional depths.

An initial surface point has horizontal coordinate s and slope qs = −A·k·sin(ks). Moving it by Rs along the normal into the solid, then down by Ds, gives the horizontal position Xs = s + Rs·qs/√(1+qs²) and the height Z = A·cos(ks) − Rs/√(1+qs²) − Ds. The etched surface consists of points of this curve. The theorems take these expressions as given, with A, k, Rs, Ds and s positive. Derivatives are with respect to s.
-/

open Real

namespace SlopeIdentitiesForASinusoidalSurface

/-- The derivative of the initial height A·cos(ks) with respect to s is qs = −A·k·sin(ks). -/
theorem initial_sinusoid_slope (A k s qs : ℝ) (hA : 0 < A) (hk : 0 < k) (hs : 0 < s) (eqs : qs = (-A) * k * sin (k * s)) :
    deriv (fun s ↦ A * cos (k * s)) s = qs := by
  subst eqs
  have hder : HasDerivAt (fun s ↦ A * cos (k * s)) _ s :=
    ((hasDerivAt_id' _).const_mul k).cos.const_mul A
  rw [hder.deriv]
  ring

/-- At the horizontal offset Xs − s from the centre of a disc of radius Rs, the squared vertical half-chord Rs² − (Xs − s)² equals Rs²/(1 + qs²). -/
theorem etch_disc_half_chord_squared (A k Rs s qs Xs : ℝ) (hA : 0 < A) (hk : 0 < k) (hRs : 0 < Rs) (hs : 0 < s)
    (hne : √(1 + qs ^ 2) ≠ 0) (hne1 : 1 + qs ^ 2 ≠ 0) (eqs : qs = (-A) * k * sin (k * s))
    (eXs : Xs = s + Rs * qs / √(1 + qs ^ 2)) :
    Rs ^ 2 - (Xs - s) ^ 2 = Rs ^ 2 / (1 + qs ^ 2) := by
  subst eXs eqs
  field_simp
  rw [Real.sq_sqrt (by positivity)]
  ring

/-- The horizontal position Xs of the displaced point has the derivative dXs/ds = 1 − Rs·A·k²·cos(ks)/(1 + qs²)^(3/2). -/
theorem displaced_horizontal_position_derivative (A k Rs s qs : ℝ) (hA : 0 < A) (hk : 0 < k) (hRs : 0 < Rs) (hs : 0 < s)
    (hne : √(1 + ((-A) * k * sin (k * s)) ^ 2) ≠ 0) (hne1 : (√(1 + qs ^ 2)) ^ 3 ≠ 0)
    (eqs : qs = (-A) * k * sin (k * s)) :
    deriv (fun s ↦ s + Rs * ((-A) * k * sin (k * s)) / √(1 + ((-A) * k * sin (k * s)) ^ 2)) s = 1 - Rs * A * k ^ 2 * cos (k * s) / (√(1 + qs ^ 2)) ^ 3 := by
  subst eqs
  have hder : HasDerivAt (fun s ↦ s + Rs * ((-A) * k * sin (k * s)) / √(1 + ((-A) * k * sin (k * s)) ^ 2)) _ s :=
    (hasDerivAt_id' _).fun_add (((((hasDerivAt_id' _).const_mul k).sin.const_mul ((-A) * k)).const_mul Rs).fun_div ((((((hasDerivAt_id' _).const_mul k).sin.const_mul ((-A) * k)).fun_pow 2).const_add 1).sqrt (by positivity)) hne)
  rw [hder.deriv]
  field_simp
  rw [Real.sq_sqrt (by positivity)]
  ring

/-- The derivative of the height Z of the displaced point equals the initial slope times the derivative of its horizontal position: dZ/ds = qs·dXs/ds. -/
theorem displaced_height_derivative_eq_initial_slope_mul_horizontal_derivative (A k Rs Ds s qs : ℝ) (hA : 0 < A) (hk : 0 < k) (hRs : 0 < Rs) (hDs : 0 < Ds) (hs : 0 < s)
    (hne : √(1 + ((-A) * k * sin (k * s)) ^ 2) ≠ 0) (eqs : qs = (-A) * k * sin (k * s)) :
    deriv (fun s ↦ A * cos (k * s) - Rs / √(1 + ((-A) * k * sin (k * s)) ^ 2) - Ds) s = qs * deriv (fun s ↦ s + Rs * ((-A) * k * sin (k * s)) / √(1 + ((-A) * k * sin (k * s)) ^ 2)) s := by
  subst eqs
  have hder1 : HasDerivAt (fun s ↦ A * cos (k * s) - Rs / √(1 + ((-A) * k * sin (k * s)) ^ 2) - Ds) _ s :=
    ((((hasDerivAt_id' _).const_mul k).cos.const_mul A).fun_sub ((hasDerivAt_const _ Rs).fun_div ((((((hasDerivAt_id' _).const_mul k).sin.const_mul ((-A) * k)).fun_pow 2).const_add 1).sqrt (by positivity)) hne)).sub_const Ds
  have hder2 : HasDerivAt (fun s ↦ s + Rs * ((-A) * k * sin (k * s)) / √(1 + ((-A) * k * sin (k * s)) ^ 2)) _ s :=
    (hasDerivAt_id' _).fun_add (((((hasDerivAt_id' _).const_mul k).sin.const_mul ((-A) * k)).const_mul Rs).fun_div ((((((hasDerivAt_id' _).const_mul k).sin.const_mul ((-A) * k)).fun_pow 2).const_add 1).sqrt (by positivity)) hne)
  rw [hder1.deriv, hder2.deriv]
  field_simp
  rw [Real.sq_sqrt (by positivity)]
  ring

end SlopeIdentitiesForASinusoidalSurface
